import Mathlib

/-!
# Splitting a wafer budget between new CMP pads and a control pad

New chemical-mechanical polishing (CMP) pads are compared with a control pad by the oxide thickness removed in a fixed time, with one reading per wafer. Errors are independent, with zero mean and the same standard deviation σ on every pad. K is the number of new pads and M the total number of wafers. Each new pad gets n wafers and the control gets n₀, so M = n₀ + Kn. The ratio r = n₀/n fixes n = M/(K + r) and n₀ = rM/(K + r). The difference between a new pad's mean and the control's mean has variance V = σ²(1/n + 1/n₀), which the split should minimise. The theorems express variances as V/σ² and treat K, M, r and the group sizes as positive real numbers.
-/

open Real

namespace SplittingAWaferBudgetBetweenNew

/-- K groups of M/(K + r) wafers and a control group of rM/(K + r) wafers add up to the budget M. -/
theorem group_sizes_sum_to_budget (r K M : ℝ) (hr : 0 < r) (hK : 0 < K) (hM : 0 < M) :
    K * M / (K + r) + r * M / (K + r) = M := by
  field_simp

/-- With n = M/(K + r) and n₀ = rM/(K + r), the scaled variance V/σ² = 1/n + 1/n₀ equals (K + 1 + r + K/r)/M. -/
theorem variance_in_terms_of_allocation_ratio (r K M : ℝ) (hr : 0 < r) (hK : 0 < K) (hM : 0 < M) :
    (K + r) / M + (K + r) / (r * M) = (K + 1 + r + K / r) / M := by
  field_simp
  ring

/-- The factor K + 1 + r + K/r, which is MV/σ², equals (1 + √K)² plus the term (r − √K)²/r. -/
theorem variance_factor_completed_square (r K : ℝ) (hr : 0 < r) (hK : 0 < K) :
    K + 1 + r + K / r = (1 + √K) ^ 2 + (r - √K) ^ 2 / r := by
  grind

/-- If each of the K new pads gets M/(K + √K) wafers, M/(1 + √K) wafers remain for the control. -/
theorem control_size_at_square_root_split (K M : ℝ) (hK : 0 < K) (hM : 0 < M) :
    M - K * M / (K + √K) = M / (1 + √K) := by
  grind

/-- If each new pad gets n = M/(K + √K) wafers and the control gets the nonzero remainder n₀ = M − Kn, the scaled variance 1/n + 1/n₀ equals (1 + √K)²/M. -/
theorem variance_at_square_root_split (K M : ℝ) (hK : 0 < K) (hM : 0 < M) (hne : M - K * (M / (K + √K)) ≠ 0) :
    1 / (M / (K + √K)) + 1 / (M - K * (M / (K + √K))) = (1 + √K) ^ 2 / M := by
  grind

/-- For equal groups, r = 1, the scaled variance (K + r)(1 + 1/r)/M equals 2(K + 1)/M. -/
theorem variance_for_equal_groups (K M : ℝ) (hK : 0 < K) (hM : 0 < M) :
    (K + 1) * (1 + 1 / 1) / M = 2 * (K + 1) / M := by
  ring

/-- At fixed K and M, the derivative of the scaled variance (K + r)(1 + 1/r)/M with respect to r is (1 − K/r²)/M. -/
theorem variance_derivative_in_allocation_ratio (r K M : ℝ) (hr : 0 < r) (hK : 0 < K) (hM : 0 < M) :
    deriv (fun r ↦ (K + r) * (1 + 1 / r) / M) r = (1 - K / r ^ 2) / M := by
  have hder : HasDerivAt (fun r ↦ (K + r) * (1 + 1 / r) / M) _ r :=
    (((hasDerivAt_id' _).const_add K).fun_mul (((hasDerivAt_const _ 1).fun_div (hasDerivAt_id' _) (by positivity)).const_add 1)).div_const M
  rw [hder.deriv]
  field_simp
  ring

end SplittingAWaferBudgetBetweenNew
